import Mathlib

/-!
# One-photon exchange between two emitters: time orderings and the static coupling of rods in line

Two identical emitters, with centres a distance R apart, share one excitation in a uniform, lossless medium of frequency-independent dielectric constant ε. With ω the transition frequency, k = √ε ω/c is the transition wave number; p is the wave number of the exchanged photon. The squared mode amplitude is proportional to p. The energy denominator is proportional to k − p if the excited emitter emits first, and to −(k + p) if the other emitter is excited first.

To include finite size, each emitter is modelled as a rod of length ℓ < R with transition charges ±q at its ends and dipole moment d = qℓ. Both rods point the same way along the line joining their centres, and b = ℓ/R. In the static limit they interact by Coulomb's law, with two like-charge pairs at distance R and opposite-charge pairs at R − ℓ and R + ℓ.
-/

open Real

namespace OnePhotonExchangeBetweenTwoEmitters

/-- For positive wave numbers k ≠ p, the factors p/(k − p) and −p/(k + p) of the two time orderings add up to 2p²/(k² − p²). -/
theorem sum_of_photon_exchange_time_orderings (k p : ℝ) (hk : 0 < k) (hp : 0 < p) (hne : k - p ≠ 0) (hne1 : k ^ 2 - p ^ 2 ≠ 0) :
    p / (k - p) - p / (k + p) = 2 * p ^ 2 / (k ^ 2 - p ^ 2) := by
  field_simp
  ring

/-- For a positive length-to-separation ratio b ≠ 1, the Coulomb terms between the end charges of two rods in line, 2 − 1/(1 − b) − 1/(1 + b) in units of q²/(4πε₀εR), add up to −2b²/(1 − b²). -/
theorem coulomb_sum_for_end_charges_of_collinear_rods (b : ℝ) (hb : 0 < b) (hne : 1 - b ≠ 0) (hne1 : 1 - b ^ 2 ≠ 0) :
    2 - 1 / (1 - b) - 1 / (1 + b) = (-2) * b ^ 2 / (1 - b ^ 2) := by
  field_simp
  ring

end OnePhotonExchangeBetweenTwoEmitters
